import Mathlib

/-!
# Residence time and decomposition temperature in a plug-flow reactor

A dilute precursor decomposes irreversibly by a first-order reaction in steady plug flow of an ideal gas. The heated zone has uniform temperature T and pressure. The precursor enters with molar flow n0, v is the heated volume already passed, Q is the volume flow, and k is the rate constant. This constant follows the Arrhenius law with prefactor A and activation energy E, and a = E/R, where R is the gas constant.

The residence time is either the actual one, τ, or τ_ref, the value for the same molar flow, pressure and heated volume at a fixed temperature T_ref. Where the expression contains log T, K = A·T_ref and lam = ln τ_ref; where it does not, K = A and lam = ln τ. Both expressions are ln(kτ), with quantities as numerical values in consistent units. The symbol slope stands for dT/d(ln τ_ref) at fixed conversion.
-/

open Real

namespace ResidenceTimeAndDecompositionTemperatureIn

/-- The exponential profile n0·exp(−kv/Q) of the precursor's molar flow has the derivative −k/Q times itself with respect to the heated volume passed. -/
theorem deriv_precursor_flow_along_heated_volume (n0 Q k v : ℝ) (hn0 : 0 < n0) (hQ : 0 < Q) (hk : 0 < k) (hv : 0 < v) :
    deriv (fun v ↦ n0 * exp ((-k) * v / Q)) v = (-k) * n0 * exp ((-k) * v / Q) / Q := by
  have hder : HasDerivAt (fun v ↦ n0 * exp ((-k) * v / Q)) _ v :=
    (((hasDerivAt_id' _).const_mul (-k)).div_const Q).exp.const_mul n0
  rw [hder.deriv]
  ring

/-- At fixed referred residence time, the derivative of ln(kτ) with respect to temperature is (a − T)/T². -/
theorem deriv_log_rate_mul_time_at_fixed_referred_time (a T K lam : ℝ) (ha : 0 < a) (hT : 0 < T) (hK : 0 < K) (hlam : 0 < lam) :
    deriv (fun T ↦ log K + lam - log T - a / T) T = (a - T) / T ^ 2 := by
  have hder : HasDerivAt (fun T ↦ log K + lam - log T - a / T) _ T :=
    (((hasDerivAt_id' _).log (by positivity)).const_sub (log K + lam)).fun_sub ((hasDerivAt_const _ a).fun_div (hasDerivAt_id' _) (by positivity))
  rw [hder.deriv]
  field_simp
  ring

/-- Minus the derivative of ln(kτ) with respect to ln τ_ref, divided by its derivative with respect to T, equals −T²/(a − T) for T ≠ a. -/
theorem implicit_slope_for_referred_residence_time (a T K lam slope : ℝ) (ha : 0 < a) (hT : 0 < T) (hK : 0 < K) (hlam : 0 < lam)
    (hne : a - T ≠ 0) (hne1 : deriv (fun T ↦ log K + lam - log T - a / T) T ≠ 0)
    (eslope : slope = (-T ^ 2) / (a - T)) :
    (-deriv (fun lam ↦ log K + lam - log T - a / T) lam) / deriv (fun T ↦ log K + lam - log T - a / T) T = slope := by
  subst eslope
  have hder1 : HasDerivAt (fun lam ↦ log K + lam - log T - a / T) _ lam :=
    (((hasDerivAt_id' _).const_add (log K)).sub_const (log T)).sub_const (a / T)
  have hder2 : HasDerivAt (fun T ↦ log K + lam - log T - a / T) _ T :=
    (((hasDerivAt_id' _).log (by positivity)).const_sub (log K + lam)).fun_sub ((hasDerivAt_const _ a).fun_div (hasDerivAt_id' _) (by positivity))
  rw [hder1.deriv, hder2.deriv]
  grind

/-- Minus the derivative of ln(kτ) with respect to ln τ, divided by its derivative with respect to T at fixed τ, equals −T²/a. -/
theorem implicit_slope_for_actual_residence_time (a T K lam : ℝ) (ha : 0 < a) (hT : 0 < T) (hK : 0 < K) (hlam : 0 < lam)
    (hne : deriv (fun T ↦ log K + lam - a / T) T ≠ 0) :
    (-deriv (fun lam ↦ log K + lam - a / T) lam) / deriv (fun T ↦ log K + lam - a / T) T = (-T ^ 2) / a := by
  have hder1 : HasDerivAt (fun lam ↦ log K + lam - a / T) _ lam :=
    ((hasDerivAt_id' _).const_add (log K)).sub_const (a / T)
  have hder2 : HasDerivAt (fun T ↦ log K + lam - a / T) _ T :=
    ((hasDerivAt_const _ a).fun_div (hasDerivAt_id' _) (by positivity)).const_sub (log K + lam)
  rw [hder1.deriv, hder2.deriv]
  simp
  ring

end ResidenceTimeAndDecompositionTemperatureIn
